import Mathlib

/-!
# Left-half occupation probability of a collisionless gas between specular walls

Non-interacting molecules fly between specular walls a distance L apart. Initially they are spread uniformly over the left half of the gap, with velocity normal to the walls uniform between −u and u. At time t > 0, let s = ut/L be the dimensionless time, ν = ⌊s⌋ its integer part and r = s − ν its fractional part. Unfolding the reflections and averaging over velocity gives the probability of finding a molecule in the left half,

w(s) = 1/2 + (−1)^ν · r(1 − r)/(2s).

With the two halves as cells, w determines the change in coarse-grained entropy. This formula is taken as given, and the theorems are algebraic identities for its terms. The deviation |w − 1/2| equals r(1 − r)/(2s). For 1 ≤ s < 2, one has ν = 1 and r = s − 1.
-/

open Real

namespace LeftHalfOccupationProbabilityOfA

/-- For s > 0 and r > 0, the difference between 1/(8s) and r(1 − r)/(2s), the expression for the deviation of the left-half probability from 1/2, equals (2r − 1)²/(8s). -/
theorem occupation_deviation_gap_eq_square_div (s r : ℝ) (hs : 0 < s) (hr : 0 < r) :
    1 / (8 * s) - r * (1 - r) / (2 * s) = (2 * r - 1) ^ 2 / (8 * s) := by
  ring

/-- For s > 0, the expression 1/2 − (s − 1)(2 − s)/(2s), which is the left-half probability when 1 ≤ s ≤ 2, equals s/2 + 1/s − 1. -/
theorem left_occupation_second_interval_closed_form (s : ℝ) (hs : 0 < s) :
    1 / 2 - (s - 1) * (2 - s) / (2 * s) = s / 2 + 1 / s - 1 := by
  field_simp
  ring

end LeftHalfOccupationProbabilityOfA
